import Mathlib

/-!
# Error sensitivities of the decay length and wall recombination constant of O atoms in a silica hole

O atoms of mass m undergo steady Knudsen diffusion in a semi-infinite silica hole of diameter ds at temperature Ts. The sole loss is pair recombination, kₛc² per wall area and time at density c. Assuming diffuse re-emission and slow variation over one diameter, c = n0/(1 + x/Lf)² at depth x, with decay length Lf.

The densities n0 at the mouth and n1 at depth Xs are measured. With rs = √(n0/n1), also written rr, they give Lf = Xs/(rs − 1). If each reading has independent relative standard error σ, that of Lf is (σ/√2)·rr/(rr − 1) to first order.

With a calibration factor f multiplying both readings,
Kg = √Ts·ds²/(2Xs²)·(1/√(f·n1) − 1/√(f·n0))²
is the inferred kₛ divided by the constant √(8k_B/(πm)), where k_B is Boltzmann's constant. The theorems take these formulas as given and differentiate them, holding the other inputs fixed.
-/

open Real

namespace ErrorSensitivitiesOfTheDecayLength

/-- For rs ≠ 1, the logarithmic derivative of the inferred decay length with respect to the mouth density is (n0/Lf)·∂Lf/∂n0 = −rs/(2(rs − 1)). -/
theorem decay_length_log_sensitivity_to_mouth_density (n0 n1 Xs rs Lf : ℝ) (hn0 : 0 < n0) (hn1 : 0 < n1) (hXs : 0 < Xs) (hne : rs - 1 ≠ 0)
    (hne1 : Lf ≠ 0) (hne2 : √(n0 / n1) - 1 ≠ 0) (hne3 : 2 * (rs - 1) ≠ 0)
    (ers : rs = √(n0 / n1)) (eLf : Lf = Xs / (rs - 1)) :
    n0 * deriv (fun n0 ↦ Xs / (√(n0 / n1) - 1)) n0 / Lf = (-rs) / (2 * (rs - 1)) := by
  subst eLf ers
  have hder : HasDerivAt (fun n0 ↦ Xs / (√(n0 / n1) - 1)) _ n0 :=
    (hasDerivAt_const _ Xs).fun_div ((((hasDerivAt_id' _).div_const n1).sqrt (by positivity)).sub_const 1) hne2
  rw [hder.deriv]
  grind

/-- For positive rr ≠ 1, the factor rr/(rr − 1) in the relative standard error of the decay length has derivative −1/(rr − 1)² with respect to rr. -/
theorem decay_length_error_factor_derivative (rr : ℝ) (hrr : 0 < rr) (hne : rr - 1 ≠ 0) (hne1 : (rr - 1) ^ 2 ≠ 0) :
    deriv (fun rr ↦ rr / (rr - 1)) rr = (-1) / (rr - 1) ^ 2 := by
  have hder : HasDerivAt (fun rr ↦ rr / (rr - 1)) _ rr :=
    (hasDerivAt_id' _).fun_div ((hasDerivAt_id' _).sub_const 1) hne
  rw [hder.deriv]
  ring

/-- The inferred recombination constant has logarithmic sensitivity 2 to the hole diameter: ds·∂Kg/∂ds = 2·Kg. -/
theorem rate_constant_log_sensitivity_to_diameter_eq_two (n0 n1 Xs ds f Ts Kg : ℝ) (hn0 : 0 < n0) (hn1 : 0 < n1) (hXs : 0 < Xs) (hds : 0 < ds)
    (hf : 0 < f) (hTs : 0 < Ts)
    (eKg : Kg = √Ts * ds ^ 2 / (2 * Xs ^ 2) * (1 / √(f * n1) - 1 / √(f * n0)) ^ 2) :
    ds * deriv (fun ds ↦ √Ts * ds ^ 2 / (2 * Xs ^ 2) * (1 / √(f * n1) - 1 / √(f * n0)) ^ 2) ds = 2 * Kg := by
  subst eKg
  have hder : HasDerivAt (fun ds ↦ √Ts * ds ^ 2 / (2 * Xs ^ 2) * (1 / √(f * n1) - 1 / √(f * n0)) ^ 2) _ ds :=
    ((((hasDerivAt_id' _).fun_pow 2).const_mul (√Ts)).div_const (2 * Xs ^ 2)).mul_const ((1 / √(f * n1) - 1 / √(f * n0)) ^ 2)
  rw [hder.deriv]
  ring

/-- At fixed density readings, the inferred recombination constant has logarithmic sensitivity −2 to the depth of the second reading: Xs·∂Kg/∂Xs = −2·Kg. -/
theorem rate_constant_log_sensitivity_to_depth_eq_neg_two (n0 n1 Xs ds f Ts Kg : ℝ) (hn0 : 0 < n0) (hn1 : 0 < n1) (hXs : 0 < Xs) (hds : 0 < ds)
    (hf : 0 < f) (hTs : 0 < Ts)
    (eKg : Kg = √Ts * ds ^ 2 / (2 * Xs ^ 2) * (1 / √(f * n1) - 1 / √(f * n0)) ^ 2) :
    Xs * deriv (fun Xs ↦ √Ts * ds ^ 2 / (2 * Xs ^ 2) * (1 / √(f * n1) - 1 / √(f * n0)) ^ 2) Xs = (-2) * Kg := by
  subst eKg
  have hder : HasDerivAt (fun Xs ↦ √Ts * ds ^ 2 / (2 * Xs ^ 2) * (1 / √(f * n1) - 1 / √(f * n0)) ^ 2) _ Xs :=
    ((hasDerivAt_const _ (√Ts * ds ^ 2)).fun_div (((hasDerivAt_id' _).fun_pow 2).const_mul 2) (by positivity)).mul_const ((1 / √(f * n1) - 1 / √(f * n0)) ^ 2)
  rw [hder.deriv]
  field_simp
  ring

/-- At fixed density readings, the inferred recombination constant has logarithmic sensitivity 1/2 to the temperature used in evaluating it: Ts·∂Kg/∂Ts = Kg/2. -/
theorem rate_constant_log_sensitivity_to_temperature_eq_half (n0 n1 Xs ds f Ts Kg : ℝ) (hn0 : 0 < n0) (hn1 : 0 < n1) (hXs : 0 < Xs) (hds : 0 < ds)
    (hf : 0 < f) (hTs : 0 < Ts)
    (eKg : Kg = √Ts * ds ^ 2 / (2 * Xs ^ 2) * (1 / √(f * n1) - 1 / √(f * n0)) ^ 2) :
    Ts * deriv (fun Ts ↦ √Ts * ds ^ 2 / (2 * Xs ^ 2) * (1 / √(f * n1) - 1 / √(f * n0)) ^ 2) Ts = Kg / 2 := by
  subst eKg
  have hder : HasDerivAt (fun Ts ↦ √Ts * ds ^ 2 / (2 * Xs ^ 2) * (1 / √(f * n1) - 1 / √(f * n0)) ^ 2) _ Ts :=
    ((((hasDerivAt_id' _).sqrt (by positivity)).mul_const (ds ^ 2)).div_const (2 * Xs ^ 2)).mul_const ((1 / √(f * n1) - 1 / √(f * n0)) ^ 2)
  rw [hder.deriv]
  grind

end ErrorSensitivitiesOfTheDecayLength
